import Mathlib

/-!
# Error propagation from three Weibull failure tests to the largest allowed antenna ratio

A gate of area S fails under injected charge per area Q with probability F = 1−exp[−(S/S₀)(Q/Q₀)^m], with reference area S₀, Weibull scale Q₀ and shape m. Etching for time t at antenna ratio A and constant current density J injects Q = AJt. Put y = ln[−(S₀/S)ln(1−F)] = m·ln(Q/Q₀).

Here a and b are the y values of bench tests at charges Q₁ and Q₂, and d = ln(Q₂/Q₁). Further, w is the y value of an etch test at ratio A₃, and z is the y value at the allowed failure fraction, reached at ratio A_max in the same etch.

Solving gives m = (b−a)/d, ln(Q₀/Q₁) = −a·d/(b−a), ln(JA₃t/Q₁) = (w−a)·d/(b−a) and ln(A_max/A₃) = (z−w)·d/(b−a). Their partial derivatives are the coefficients of first-order error propagation. The extrapolation distance in bench intervals is k = (w−z)/(b−a).
-/

open Real

namespace ErrorPropagationFromThreeWeibullFailure

/-- For positive a, b, d with a ≠ b, the derivative of the Weibull shape m = (b − a)/d with respect to b, divided by m, is 1/(b − a). -/
theorem shape_relative_derivative_wrt_second_bench_test (a b d : ℝ) (ha : 0 < a) (hb : 0 < b) (hd : 0 < d) (hne : (b - a) / d ≠ 0)
    (hne1 : b - a ≠ 0) :
    deriv (fun b ↦ (b - a) / d) b / ((b - a) / d) = 1 / (b - a) := by
  have hder : HasDerivAt (fun b ↦ (b - a) / d) _ b :=
    ((hasDerivAt_id' _).sub_const a).div_const d
  rw [hder.deriv]
  field_simp

/-- For positive a, b, d with a ≠ b, the derivative of the Weibull shape m = (b − a)/d with respect to a, divided by m, is −1/(b − a). -/
theorem shape_relative_derivative_wrt_first_bench_test (a b d : ℝ) (ha : 0 < a) (hb : 0 < b) (hd : 0 < d) (hne : (b - a) / d ≠ 0)
    (hne1 : b - a ≠ 0) :
    deriv (fun a ↦ (b - a) / d) a / ((b - a) / d) = (-1) / (b - a) := by
  have hder : HasDerivAt (fun a ↦ (b - a) / d) _ a :=
    ((hasDerivAt_id' _).const_sub b).div_const d
  rw [hder.deriv]
  field_simp

/-- For positive a, b, d with a ≠ b, the derivative of the logarithmic Weibull scale ln(Q₀/Q₁) with respect to a is −b/[m(b − a)]. -/
theorem log_scale_derivative_wrt_first_bench_test (a b d : ℝ) (ha : 0 < a) (hb : 0 < b) (hd : 0 < d) (hne : b - a ≠ 0)
    (hne1 : (b - a) / d * (b - a) ≠ 0) :
    deriv (fun a ↦ (-a) * d / (b - a)) a = (-b) / ((b - a) / d * (b - a)) := by
  have hder : HasDerivAt (fun a ↦ (-a) * d / (b - a)) _ a :=
    ((hasDerivAt_id' _).fun_neg.mul_const d).fun_div ((hasDerivAt_id' _).const_sub b) hne
  rw [hder.deriv]
  field_simp
  ring

/-- For positive a, b, d with a ≠ b, the derivative of the logarithmic Weibull scale ln(Q₀/Q₁) with respect to b is a/[m(b − a)]. -/
theorem log_scale_derivative_wrt_second_bench_test (a b d : ℝ) (ha : 0 < a) (hb : 0 < b) (hd : 0 < d) (hne : b - a ≠ 0)
    (hne1 : (b - a) / d * (b - a) ≠ 0) :
    deriv (fun b ↦ (-a) * d / (b - a)) b = a / ((b - a) / d * (b - a)) := by
  have hder : HasDerivAt (fun b ↦ (-a) * d / (b - a)) _ b :=
    (hasDerivAt_const _ ((-a) * d)).fun_div ((hasDerivAt_id' _).sub_const a) hne
  rw [hder.deriv]
  field_simp
  ring

/-- For positive a, b, w, d with a ≠ b, the derivative of the logarithmic current density ln(JA₃t/Q₁) with respect to w is 1/m. -/
theorem log_current_density_derivative_wrt_etch_test (a b w d : ℝ) (ha : 0 < a) (hb : 0 < b) (hw : 0 < w) (hd : 0 < d) (hne : b - a ≠ 0)
    (hne1 : (b - a) / d ≠ 0) :
    deriv (fun w ↦ (w - a) * d / (b - a)) w = 1 / ((b - a) / d) := by
  have hder : HasDerivAt (fun w ↦ (w - a) * d / (b - a)) _ w :=
    (((hasDerivAt_id' _).sub_const a).mul_const d).div_const (b - a)
  rw [hder.deriv]
  field_simp

/-- For positive a, b, w, d with a ≠ b, the derivative of the logarithmic current density ln(JA₃t/Q₁) with respect to a is −(b − w)/[m(b − a)]. -/
theorem log_current_density_derivative_wrt_first_bench_test (a b w d : ℝ) (ha : 0 < a) (hb : 0 < b) (hw : 0 < w) (hd : 0 < d) (hne : b - a ≠ 0)
    (hne1 : (b - a) / d * (b - a) ≠ 0) :
    deriv (fun a ↦ (w - a) * d / (b - a)) a = (-(b - w)) / ((b - a) / d * (b - a)) := by
  have hder : HasDerivAt (fun a ↦ (w - a) * d / (b - a)) _ a :=
    (((hasDerivAt_id' _).const_sub w).mul_const d).fun_div ((hasDerivAt_id' _).const_sub b) hne
  rw [hder.deriv]
  field_simp
  ring

/-- For positive a, b, w, d with a ≠ b, the derivative of the logarithmic current density ln(JA₃t/Q₁) with respect to b is −(w − a)/[m(b − a)]. -/
theorem log_current_density_derivative_wrt_second_bench_test (a b w d : ℝ) (ha : 0 < a) (hb : 0 < b) (hw : 0 < w) (hd : 0 < d) (hne : b - a ≠ 0)
    (hne1 : (b - a) / d * (b - a) ≠ 0) :
    deriv (fun b ↦ (w - a) * d / (b - a)) b = (-(w - a)) / ((b - a) / d * (b - a)) := by
  have hder : HasDerivAt (fun b ↦ (w - a) * d / (b - a)) _ b :=
    (hasDerivAt_const _ ((w - a) * d)).fun_div ((hasDerivAt_id' _).sub_const a) hne
  rw [hder.deriv]
  field_simp
  ring

/-- For positive a, b, w, z, d with a ≠ b, the derivative of the logarithmic antenna limit ln(A_max/A₃) with respect to b is k/m, where k = (w − z)/(b − a). -/
theorem log_max_antenna_ratio_derivative_wrt_second_bench_test (a b w z d : ℝ) (ha : 0 < a) (hb : 0 < b) (hw : 0 < w) (hz : 0 < z) (hd : 0 < d)
    (hne : b - a ≠ 0) (hne1 : (b - a) / d ≠ 0) :
    deriv (fun b ↦ (z - w) * d / (b - a)) b = (w - z) / (b - a) / ((b - a) / d) := by
  have hder : HasDerivAt (fun b ↦ (z - w) * d / (b - a)) _ b :=
    (hasDerivAt_const _ ((z - w) * d)).fun_div ((hasDerivAt_id' _).sub_const a) hne
  rw [hder.deriv]
  field_simp
  ring

/-- For positive a, b, w, z, d with a ≠ b, the derivative of the logarithmic antenna limit ln(A_max/A₃) with respect to a is −k/m, where k = (w − z)/(b − a). -/
theorem log_max_antenna_ratio_derivative_wrt_first_bench_test (a b w z d : ℝ) (ha : 0 < a) (hb : 0 < b) (hw : 0 < w) (hz : 0 < z) (hd : 0 < d)
    (hne : b - a ≠ 0) (hne1 : (b - a) / d ≠ 0) :
    deriv (fun a ↦ (z - w) * d / (b - a)) a = (-((w - z) / (b - a))) / ((b - a) / d) := by
  have hder : HasDerivAt (fun a ↦ (z - w) * d / (b - a)) _ a :=
    (hasDerivAt_const _ ((z - w) * d)).fun_div ((hasDerivAt_id' _).const_sub b) hne
  rw [hder.deriv]
  field_simp
  ring

/-- For positive a, b, w, z, d with a ≠ b, the derivative of the logarithmic antenna limit ln(A_max/A₃) with respect to w is −1/m. -/
theorem log_max_antenna_ratio_derivative_wrt_etch_test (a b w z d : ℝ) (ha : 0 < a) (hb : 0 < b) (hw : 0 < w) (hz : 0 < z) (hd : 0 < d)
    (hne : b - a ≠ 0) (hne1 : (b - a) / d ≠ 0) :
    deriv (fun w ↦ (z - w) * d / (b - a)) w = (-1) / ((b - a) / d) := by
  have hder : HasDerivAt (fun w ↦ (z - w) * d / (b - a)) _ w :=
    (((hasDerivAt_id' _).const_sub z).mul_const d).div_const (b - a)
  rw [hder.deriv]
  field_simp

end ErrorPropagationFromThreeWeibullFailure
